import Mathlib

/-!
# Weight errors in a drifting phase-change memory array

Weights are stored as conductances of phase-change cells. Each conductance drifts from its correct value G₀ at time t₀ as G = G₀ (t/t₀)^(−ν). Over the cells, the exponent ν is Gaussian with standard deviation s and independent of G₀. In the theorems, u = s ln(t/t₀), and A is the mean of the decay factor G/G₀ over the cells.

Multiplying all conductances by a common factor c/A gives the mean square error c² exp(u²) − 2c + 1, relative to the mean of G₀². For c = 1 this error is called q². Without rescaling, the mean square error is A²q² + (1 − A)². These error formulas are premises here.
-/

open Real

namespace WeightErrorsInADriftingPhase

/-- For the common factor c/A with c = exp(−u²), the relative mean square weight error equals 1 − exp(−u²). -/
theorem mean_square_error_at_c_eq_exp_neg_u_sq (u : ℝ) (hu : 0 < u) :
    (exp (-u ^ 2)) ^ 2 * exp (u ^ 2) - 2 * exp (-u ^ 2) + 1 = 1 - exp (-u ^ 2) := by
  simp only [Real.exp_add, Real.exp_sub, Real.exp_neg]
  field_simp
  ring

/-- If the mean square error q² after division by A is (1 − A)/(1 + A), then the mean square error without rescaling has the same value. -/
theorem uncompensated_error_eq_compensated_error_at_threshold (A : ℝ) (hA : 0 < A) :
    (1 - A) ^ 2 + A ^ 2 * (1 - A) / (1 + A) = (1 - A) / (1 + A) := by
  field_simp
  ring

end WeightErrorsInADriftingPhase
